import Mathlib

/-!
# Correlation energy of the two-dimensional electron gas: three algebraic steps

Consider an unpolarised planar electron gas at zero temperature on a uniform neutralising background, in effective atomic units. The density is n = 1/(πr²) = kf²/(2π), where r is the density parameter rs and kf the Fermi wave number.

The ring energy per electron is an integral over momentum transfer q and imaginary frequency ω with measure (1/n) d²q/(2π)² dω/(2π). Its scaled variables are z = q/(2kf) and u = ω/(q·kf).

Splitting the Coulomb interaction at a length ℓ bounds the long-range and short-range potential energies per electron below by −1/(2ℓ) and −ℓ/r²; these bounds are taken as given.

With x = √rs, the Tanatar–Ceperley Padé form of the correlation energy is −TCs, where TCs = g0(1 + g1·x)/Qs and Qs = 1 + g1·x + g2·x² + g3·x³. Its value at rs = 0 is −g0. The coefficients g0, g1, g2, g3 are positive.
-/

open Real

namespace CorrelationEnergyOfTheTwoDimensional

/-- The product of the factors 1/n = 2π/kf², q(dq/dz)/(2π) and (dω/du)/(2π) in the ring-energy measure, with q = 2·kf·z and ω = q·kf·u, equals 4·kf²·z²/π. -/
theorem ring_measure_in_scaled_variables (z kf : ℝ) (hz : 0 < z) (hkf : 0 < kf) :
    2 * π / kf ^ 2 * (2 * kf * z) * (2 * kf) / (2 * π) * (2 * kf * z * kf) / (2 * π) = 4 * kf ^ 2 * z ^ 2 / π := by
  field_simp
  ring

/-- At the splitting length ℓ = r/√2, the magnitudes 1/(2ℓ) and ℓ/r² of the two potential-energy bounds add up to √2/r. -/
theorem potential_bound_terms_sum_at_chosen_splitting_length (r : ℝ) (hr : 0 < r) :
    1 / (2 * (r / √2)) + r / √2 / r ^ 2 = √2 / r := by
  field_simp
  rw [Real.sq_sqrt (by positivity)]
  ring

/-- For positive x and positive coefficients, the Padé ratio TCs differs from its value g0 at x = 0 by exactly −g0·x²(g2 + g3·x)/Qs. -/
theorem pade_form_deviation_from_high_density_value (x g0 g1 g2 g3 Qs TCs : ℝ) (hx : 0 < x) (hg0 : 0 < g0) (hg1 : 0 < g1) (hg2 : 0 < g2)
    (hg3 : 0 < g3) (eQs : Qs = 1 + g1 * x + g2 * x ^ 2 + g3 * x ^ 3)
    (eTCs : TCs = g0 * (1 + g1 * x) / Qs) :
    TCs - g0 = (-g0) * x ^ 2 * (g2 + g3 * x) / Qs := by
  subst eTCs eQs
  field_simp
  ring

end CorrelationEnergyOfTheTwoDimensional
